import Mathlib

/-!
# Marginal wavelength of cellular breakdown at a planar solidification front

A planar front advances at speed Vs into a binary melt with far-field solute fraction Cs, solute diffusivity Ds, partition coefficient ks, liquidus slope −mS, Gibbs–Thomson coefficient Gms and imposed temperature gradient Gs. Convection, solid diffusion and latent-heat release are neglected. At distance z ahead, the steady solute fraction is Cs + Cs·(1−ks)/ks·exp(−z/ℓ), with ℓ = Ds/Vs. Write Gcs = Vs·Cs·(1−ks)/(ks·Ds).

A small corrugation has wave number qs, growth rate σ and a solute disturbance decaying as exp(−bz). Define Qs = qs·ℓ (also written y), us = bℓ−1, S = σ·Ds/Vs², gs = Gs/(mS·Gcs), aa = Gms/(mS·Gcs·ℓ²) and hs = gs+aa·Qs². The linearised relations are premises: diffusion gives σ = Ds·b²−Vs·b−Ds·qs², and the front conditions give S = us·(1−hs)−ks·hs. The positive us solving the diffusion relation at σ = 0 is u0s = √(Qs²+1/4)−1/2. With ξ = u0s/(u0s+ks), a corrugation grows when ξ > hs.
-/

open Real

namespace MarginalWavelengthOfCellularBreakdownAt

/-- The derivative of the steady solute profile with respect to z at the front, z = 0, is −Gcs. -/
theorem planar_profile_slope_at_front (Ds Vs Cs ks Gcs : ℝ) (hDs : 0 < Ds) (hVs : 0 < Vs) (hCs : 0 < Cs) (hks : 0 < ks)
    (eGcs : Gcs = Vs * Cs * (1 - ks) / (ks * Ds)) :
    deriv (fun z ↦ Cs + Cs * (1 - ks) / ks * exp ((-Vs) * z / Ds)) 0 = -Gcs := by
  subst eGcs
  have hder : HasDerivAt (fun z ↦ Cs + Cs * (1 - ks) / ks * exp ((-Vs) * z / Ds)) _ 0 :=
    ((((hasDerivAt_id' _).const_mul (-Vs)).div_const Ds).exp.const_mul (Cs * (1 - ks) / ks)).const_add Cs
  rw [hder.deriv]
  simp
  ring

/-- With b = (1 + us)·Vs/Ds and wave number Qs·Vs/Ds, the rate given by the linearised diffusion equation, multiplied by Ds/Vs², equals us² + us − Qs². -/
theorem diffusion_relation_in_dimensionless_form (Ds Vs us Qs : ℝ) (hDs : 0 < Ds) (hVs : 0 < Vs) (hus : 0 < us) (hQs : 0 < Qs) :
    (Ds * ((1 + us) * Vs / Ds) ^ 2 - Vs * ((1 + us) * Vs / Ds) - Ds * (Qs * Vs / Ds) ^ 2) * Ds / Vs ^ 2 = us ^ 2 + us - Qs ^ 2 := by
  field_simp
  ring

/-- With us standing for u0s, so that hs = gs + aa·us·(us + 1), the stability function hs·(us + ks) − us equals the cubic aa·us³ + aa·(1 + ks)·us² − (1 − gs − aa·ks)·us + gs·ks. -/
theorem stability_function_expands_to_cubic (aa us ks gs : ℝ) (haa : 0 < aa) (hus : 0 < us) (hks : 0 < ks) (hgs : 0 < gs) :
    (gs + aa * us * (us + 1)) * (us + ks) - us = aa * us ^ 3 + aa * (1 + ks) * us ^ 2 - (1 - gs - aa * ks) * us + gs * ks := by
  ring

/-- The margin mS·Gcs·ξ − Gs − Gms·qs² of the growth criterion equals its short-wave form Gms·(q₀² − qs²) minus the correction mS·Gcs·(1 − ξ). Here q₀² stands for (mS·Gcs − Gs)/Gms. -/
theorem growth_margin_eq_short_wave_part_sub_correction (Ds Vs Cs qs Gs Gms mS ks Qs Gcs u0s : ℝ) (hDs : 0 < Ds) (hVs : 0 < Vs) (hCs : 0 < Cs)
    (hqs : 0 < qs) (hGs : 0 < Gs) (hGms : 0 < Gms) (hmS : 0 < mS) (hks : 0 < ks)
    (hQs : 0 < Qs) (hne : u0s + ks ≠ 0) (eGcs : Gcs = Vs * Cs * (1 - ks) / (ks * Ds))
    (eu0s : u0s = √(Qs ^ 2 + 1 / 4) - 1 / 2) :
    mS * Gcs * u0s / (u0s + ks) - Gs - Gms * qs ^ 2 = Gms * ((mS * Gcs - Gs) / Gms - qs ^ 2) - mS * Gcs * (1 - u0s / (u0s + ks)) := by
  subst eu0s eGcs
  field_simp
  ring

/-- For gs ≠ 1, the dimensionless growth margin ξ − hs equals (1 − gs)·(1 − Qs²/Q₀² − η). Here Q₀² stands for (1 − gs)/aa and η for ks/((1 − gs)·(u0s + ks)). -/
theorem dimensionless_growth_margin_factorisation (aa ks gs Qs u0s : ℝ) (haa : 0 < aa) (hks : 0 < ks) (hgs : 0 < gs) (hQs : 0 < Qs)
    (hne : u0s + ks ≠ 0) (hne1 : 1 - gs ≠ 0) (hne2 : (1 - gs) * (u0s + ks) ≠ 0)
    (eu0s : u0s = √(Qs ^ 2 + 1 / 4) - 1 / 2) :
    u0s / (u0s + ks) - gs - aa * Qs ^ 2 = (1 - gs) * (1 - Qs ^ 2 * aa / (1 - gs) - ks / ((1 - gs) * (u0s + ks))) := by
  subst eu0s
  grind

/-- Inserting the short-wave approximation y − hs/2 for us in the dimensionless growth rate us·(1 − hs) − ks·hs gives y·(1 − hs) − hs·(ks + (1 − hs)/2), where y is the dimensionless wave number. -/
theorem growth_rate_with_short_wave_root_inserted (hs y ks : ℝ) (hhs : 0 < hs) (hy : 0 < y) (hks : 0 < ks) :
    (y - hs / 2) * (1 - hs) - ks * hs = y * (1 - hs) - hs * (ks + (1 - hs) / 2) := by
  ring

/-- At fixed Vs, Cs and Ds, the derivative of Gcs = Vs·Cs·(1 − ks)/(ks·Ds) with respect to the partition coefficient ks is −Vs·Cs/(ks²·Ds). -/
theorem front_gradient_deriv_wrt_partition_coefficient (Ds Vs Cs ks : ℝ) (hDs : 0 < Ds) (hVs : 0 < Vs) (hCs : 0 < Cs) (hks : 0 < ks) :
    deriv (fun ks ↦ Vs * Cs * (1 - ks) / (ks * Ds)) ks = (-Vs) * Cs / (ks ^ 2 * Ds) := by
  have hder : HasDerivAt (fun ks ↦ Vs * Cs * (1 - ks) / (ks * Ds)) _ ks :=
    (((hasDerivAt_id' _).const_sub 1).const_mul (Vs * Cs)).fun_div ((hasDerivAt_id' _).mul_const Ds) (by positivity)
  rw [hder.deriv]
  field_simp
  ring

end MarginalWavelengthOfCellularBreakdownAt
